import Mathlib

/-!
# Silicon tetrahedra in silicon oxynitride: moments of the number of oxygen neighbours

In a saturated SiOₓNᵧ film, each silicon bonds to v oxygens and 4 − v nitrogens; p = x/2 is the fraction of bonds that are Si–O. In the separated film, a share p of the silicon has v = 4 and the rest has v = 0.

A partly separated film consists of regions with independent bonds and negligible boundaries. Their local Si–O bond fraction follows a beta distribution with parameters p/t and (1 − p)/t, where t > 0 sets the spread. Fam0, Fam1, Fam2, Fam3 and Fam4 are the resulting fractions of silicon atoms with v = 0, 1, 2, 3, 4, and Den = (1 + t)(1 + 2t)(1 + 3t) is their common denominator. Their closed forms are taken as hypotheses. In this model, t/(1 + t) is the correlation coefficient of two bonds on one silicon.
-/

open Real

namespace SiliconTetrahedraInSiliconOxynitrideMoments

/-- In the separated film, with weight 1 − p at v = 0 and weight p at v = 4, the mean square deviation of v from 4p is 16p(1 − p). -/
theorem separated_film_variance (p : ℝ) (hp : 0 < p) :
    (1 - p) * (0 - 4 * p) ^ 2 + p * (4 - 4 * p) ^ 2 = 16 * p * (1 - p) := by
  ring

/-- The five tetrahedron fractions of the partly separated film add up to one. -/
theorem partly_separated_fractions_sum_to_one (p t Den Fam0 Fam1 Fam2 Fam3 Fam4 : ℝ) (hp : 0 < p) (ht : 0 < t)
    (eDen : Den = (1 + t) * (1 + 2 * t) * (1 + 3 * t))
    (eFam0 : Fam0 = (1 - p) * (1 - p + t) * (1 - p + 2 * t) * (1 - p + 3 * t) / Den)
    (eFam1 : Fam1 = 4 * p * (1 - p) * (1 - p + t) * (1 - p + 2 * t) / Den)
    (eFam2 : Fam2 = 6 * p * (p + t) * (1 - p) * (1 - p + t) / Den)
    (eFam3 : Fam3 = 4 * p * (p + t) * (p + 2 * t) * (1 - p) / Den)
    (eFam4 : Fam4 = p * (p + t) * (p + 2 * t) * (p + 3 * t) / Den) :
    Fam0 + Fam1 + Fam2 + Fam3 + Fam4 = 1 := by
  subst eFam4 eFam3 eFam2 eFam1 eFam0 eDen
  field_simp
  ring

/-- In the partly separated film, the mean number of oxygens bonded to a silicon is 4p, whatever the spread t > 0. -/
theorem partly_separated_mean_oxygen_count (p t Den Fam1 Fam2 Fam3 Fam4 : ℝ) (hp : 0 < p) (ht : 0 < t)
    (eDen : Den = (1 + t) * (1 + 2 * t) * (1 + 3 * t))
    (eFam1 : Fam1 = 4 * p * (1 - p) * (1 - p + t) * (1 - p + 2 * t) / Den)
    (eFam2 : Fam2 = 6 * p * (p + t) * (1 - p) * (1 - p + t) / Den)
    (eFam3 : Fam3 = 4 * p * (p + t) * (p + 2 * t) * (1 - p) / Den)
    (eFam4 : Fam4 = p * (p + t) * (p + 2 * t) * (p + 3 * t) / Den) :
    Fam1 + 2 * Fam2 + 3 * Fam3 + 4 * Fam4 = 4 * p := by
  subst eFam4 eFam3 eFam2 eFam1 eDen
  field_simp
  ring

/-- In the partly separated film, the variance of v, written as the mean of v² minus (4p)², equals 4p(1 − p)(1 + 3t/(1 + t)). -/
theorem partly_separated_oxygen_count_variance (p t Den Fam1 Fam2 Fam3 Fam4 : ℝ) (hp : 0 < p) (ht : 0 < t)
    (eDen : Den = (1 + t) * (1 + 2 * t) * (1 + 3 * t))
    (eFam1 : Fam1 = 4 * p * (1 - p) * (1 - p + t) * (1 - p + 2 * t) / Den)
    (eFam2 : Fam2 = 6 * p * (p + t) * (1 - p) * (1 - p + t) / Den)
    (eFam3 : Fam3 = 4 * p * (p + t) * (p + 2 * t) * (1 - p) / Den)
    (eFam4 : Fam4 = p * (p + t) * (p + 2 * t) * (p + 3 * t) / Den) :
    Fam1 + 4 * Fam2 + 9 * Fam3 + 16 * Fam4 - 16 * p ^ 2 = 4 * p * (1 - p) * (1 + 3 * t / (1 + t)) := by
  subst eFam4 eFam3 eFam2 eFam1 eDen
  field_simp
  ring

/-- In the partly separated film, the number v(4 − v) of pairs of one Si–O and one Si–N bond on a silicon has the mean 12p(1 − p)(1 − t/(1 + t)). -/
theorem partly_separated_mean_unlike_bond_pairs (p t Den Fam1 Fam2 Fam3 : ℝ) (hp : 0 < p) (ht : 0 < t)
    (eDen : Den = (1 + t) * (1 + 2 * t) * (1 + 3 * t))
    (eFam1 : Fam1 = 4 * p * (1 - p) * (1 - p + t) * (1 - p + 2 * t) / Den)
    (eFam2 : Fam2 = 6 * p * (p + t) * (1 - p) * (1 - p + t) / Den)
    (eFam3 : Fam3 = 4 * p * (p + t) * (p + 2 * t) * (1 - p) / Den) :
    3 * Fam1 + 4 * Fam2 + 3 * Fam3 = 12 * p * (1 - p) * (1 - t / (1 + t)) := by
  subst eFam3 eFam2 eFam1 eDen
  field_simp
  ring

end SiliconTetrahedraInSiliconOxynitrideMoments
